import Mathlib

/-!
# Absorption and dispersion of a driven spin packet

A packet of electron spins, such as phosphorus donors in silicon, obeys the Bloch equations with longitudinal and transverse relaxation times t1 and t2. The microwave field is 2B₁cos ωt; only its co-rotating part is kept. Here w1 = γB₁, with gyromagnetic ratio γ, and Om is the packet's angular frequency minus ω. The steady-state solution is taken as a premise: My = −w1·t2/den and Mx = −Om·t2·My, where den = 1 + Om²·t2² + w1²·t1·t2. Mx and My are the rotating-frame transverse magnetizations, along and perpendicular to the drive, divided by the equilibrium magnetization. The saturation factor is rs = √(1 + w1²·t1·t2). The quantities pab = −My/(2·w1) and pdi = Mx/(2·w1) are the packet's absorptive and dispersive susceptibilities χ″ and χ′ divided by χ₀ω₀, with χ₀ the static susceptibility and ω₀ the line's central angular frequency.
-/

open Real

namespace AbsorptionAndDispersionOfADriven

/-- The packet's normalized steady-state absorption pab equals the Lorentzian Γ/(Om² + Γ²), of half-width Γ = rs/t2, times the factor 1/(2·rs). -/
theorem packet_absorption_is_saturated_lorentzian (Om t1 t2 w1 den My pab rs : ℝ) (ht1 : 0 < t1) (ht2 : 0 < t2) (hw1 : 0 < w1)
    (hne : den ≠ 0) (hne1 : 2 * rs * (Om ^ 2 + (rs / t2) ^ 2) ≠ 0)
    (eden : den = 1 + Om ^ 2 * t2 ^ 2 + w1 ^ 2 * t1 * t2) (eMy : My = (-w1) * t2 / den)
    (epab : pab = (-My) / (2 * w1)) (ers : rs = √(1 + w1 ^ 2 * t1 * t2)) :
    pab = rs / t2 / (2 * rs * (Om ^ 2 + (rs / t2) ^ 2)) := by
  subst ers epab eMy eden
  field_simp
  rw [Real.sq_sqrt (by positivity)]
  ring

/-- The packet's normalized steady-state dispersion pdi equals Om/(2(Om² + Γ²)), in which the drive strength enters only through the half-width Γ = rs/t2. -/
theorem packet_dispersion_depends_on_drive_only_through_width (Om t1 t2 w1 den My Mx pdi rs : ℝ) (ht1 : 0 < t1) (ht2 : 0 < t2) (hw1 : 0 < w1)
    (hne : den ≠ 0) (hne1 : 2 * (Om ^ 2 + (rs / t2) ^ 2) ≠ 0)
    (eden : den = 1 + Om ^ 2 * t2 ^ 2 + w1 ^ 2 * t1 * t2) (eMy : My = (-w1) * t2 / den)
    (eMx : Mx = (-Om) * t2 * My) (epdi : pdi = Mx / (2 * w1))
    (ers : rs = √(1 + w1 ^ 2 * t1 * t2)) :
    pdi = Om / (2 * (Om ^ 2 + (rs / t2) ^ 2)) := by
  subst ers epdi eMx eMy eden
  field_simp
  rw [Real.sq_sqrt (by positivity)]
  ring

end AbsorptionAndDispersionOfADriven
